import Mathlib

/-!
# Localised and evenly spread holes: curvature, lattice relaxation and hopping

A hole is shared among equivalent sites, each with its own lattice coordinate. An approximate density functional gives a site with share ff of the hole the electronic energy e1·ff − (bc/2)·ff·(1 − ff), where e1 is the value for a whole hole and bc the curvature at fixed lattice. The lattice energy of a site is kk·qq²/2 − gc·ff·qq, with coordinate qq, spring constant kk and force gc·ff from the hole. Relaxation turns it into −Lr·ff², where Lr = gc²/(2·kk). Ns is the number of sites and xx a share moved between two sites. Hopping enters only with th: the matrix element between neighbouring sites is −th. An acceptor lowers the hole energy by Va on each of its six neighbours, which form an octahedron. Gb is the energy by which band formation lowers a free hole.
-/

open Real

namespace LocalisedAndEvenlySpreadHolesCurvature

/-- The slope of a site's electronic energy with respect to the hole share is larger at a full hole than at no hole by exactly the curvature bc. -/
theorem end_slope_difference_eq_curvature (bc e1 : ℝ) (hbc : 0 < bc) (he1 : 0 < e1) :
    deriv (fun ff ↦ e1 * ff - bc / 2 * ff * (1 - ff)) 1 - deriv (fun ff ↦ e1 * ff - bc / 2 * ff * (1 - ff)) 0 = bc := by
  have hder1 : HasDerivAt (fun ff ↦ e1 * ff - bc / 2 * ff * (1 - ff)) _ 1 :=
    ((hasDerivAt_id' _).const_mul e1).fun_sub (((hasDerivAt_id' _).const_mul (bc / 2)).fun_mul ((hasDerivAt_id' _).const_sub 1))
  have hder2 : HasDerivAt (fun ff ↦ e1 * ff - bc / 2 * ff * (1 - ff)) _ 0 :=
    ((hasDerivAt_id' _).const_mul e1).fun_sub (((hasDerivAt_id' _).const_mul (bc / 2)).fun_mul ((hasDerivAt_id' _).const_sub 1))
  rw [hder1.deriv, hder2.deriv]
  ring

/-- At a fixed hole share ff, the lattice energy of a site is stationary at the coordinate gc·ff/kk. -/
theorem lattice_energy_stationary_at_relaxed_coordinate (ff gc kk : ℝ) (hff : 0 < ff) (hgc : 0 < gc) (hkk : 0 < kk) :
    deriv (fun qq ↦ kk * qq ^ 2 / 2 - gc * ff * qq) (gc * ff / kk) = 0 := by
  have hder : HasDerivAt (fun qq ↦ kk * qq ^ 2 / 2 - gc * ff * qq) _ (gc * ff / kk) :=
    ((((hasDerivAt_id' _).fun_pow 2).const_mul kk).div_const 2).fun_sub ((hasDerivAt_id' _).const_mul (gc * ff))
  rw [hder.deriv]
  grind

/-- At the coordinate gc·ff/kk, the lattice energy of a site is −gc²/(2·kk) times the square of its hole share. -/
theorem relaxed_lattice_energy_quadratic_in_share (ff gc kk : ℝ) (hff : 0 < ff) (hgc : 0 < gc) (hkk : 0 < kk) :
    kk * (gc * ff / kk) ^ 2 / 2 - gc * ff * (gc * ff / kk) = (-gc ^ 2) / (2 * kk) * ff ^ 2 := by
  field_simp
  ring

/-- Without hopping, the energy of a hole spread evenly over Ns sites minus that of a hole on one site is (Lr − bc/2)·(1 − 1/Ns). -/
theorem even_spread_minus_one_site_energy (bc e1 Lr Ns : ℝ) (hbc : 0 < bc) (he1 : 0 < e1) (hLr : 0 < Lr) (hNs : 0 < Ns) :
    Ns * (e1 * (1 / Ns) - bc / 2 * (1 / Ns) * (1 - 1 / Ns) - Lr * (1 / Ns) ^ 2) - (e1 * 1 - bc / 2 * 1 * (1 - 1) - Lr * 1 ^ 2) = (Lr - bc / 2) * (1 - 1 / Ns) := by
  field_simp
  ring

/-- Without hopping, a hole split over three sites in the shares 1/2, 1/3 and 1/6 has the total energy e1 − bc/2 − (7/18)·(Lr − bc/2). -/
theorem energy_of_uneven_three_site_distribution (bc e1 Lr : ℝ) (hbc : 0 < bc) (he1 : 0 < e1) (hLr : 0 < Lr) :
    e1 * (1 / 2) - bc / 2 * (1 / 2) * (1 - 1 / 2) - Lr * (1 / 2) ^ 2 + (e1 * (1 / 3) - bc / 2 * (1 / 3) * (1 - 1 / 3) - Lr * (1 / 3) ^ 2) + (e1 * (1 / 6) - bc / 2 * (1 / 6) * (1 - 1 / 6) - Lr * (1 / 6) ^ 2) = e1 - bc / 2 - (Lr - bc / 2) * 7 / 18 := by
  ring

/-- Without hopping and with the lattice relaxed, moving a share xx of a hole from one site to an empty site changes the energy by 2·(Lr − bc/2)·xx·(1 − xx). -/
theorem energy_change_on_moving_share_to_empty_site (bc e1 Lr xx : ℝ) (hbc : 0 < bc) (he1 : 0 < e1) (hLr : 0 < Lr) (hxx : 0 < xx) :
    e1 * (1 - xx) - bc / 2 * (1 - xx) * (1 - (1 - xx)) - Lr * (1 - xx) ^ 2 + (e1 * xx - bc / 2 * xx * (1 - xx) - Lr * xx ^ 2) - (e1 * 1 - bc / 2 * 1 * (1 - 1) - Lr * 1 ^ 2) = 2 * (Lr - bc / 2) * xx * (1 - xx) := by
  ring

/-- With hopping on an octahedron of six sites, the even spread and the one-site state have the same energy when the relaxation energy equals bc/2 + 24·th/5. -/
theorem octahedron_energy_difference_zero_at_threshold (bc th : ℝ) (hbc : 0 < bc) (hth : 0 < th) :
    5 / 6 * (bc / 2 + 24 * th / 5 - bc / 2) - 4 * th = 0 := by
  ring

/-- The binding energy of a hole on one neighbour of the acceptor, taken without curvature, minus that of a hole spread evenly over all six neighbours, taken with curvature bc, is 5·Lr/6 + bc/12 − 4·th. -/
theorem acceptor_level_shift_of_spread_hole (bc e1 Lr th Va Gb : ℝ) (hbc : 0 < bc) (he1 : 0 < e1) (hLr : 0 < Lr) (hth : 0 < th)
    (hVa : 0 < Va) (hGb : 0 < Gb) :
    Va + Lr - Gb - (e1 - bc / 2 - Gb - (6 * (e1 * (1 / 6) - bc / 2 * (1 / 6) * (1 - 1 / 6) - Lr * (1 / 6) ^ 2) - Va - 4 * th)) = 5 * Lr / 6 + bc / 12 - 4 * th := by
  ring

end LocalisedAndEvenlySpreadHolesCurvature
